import Mathlib

/-!
# Equilibrium utilisation of HF reacting with silicon dioxide

Solid silicon dioxide reacts by SiO₂(s) + 4 HF(g) ⇌ SiF₄(g) + 2 H₂O(g) at constant temperature and total pressure P. The gases form an ideal mixture, the oxide has unit activity and remains present, no other reaction occurs, and no product condenses or adsorbs. The feed is HF, pure or diluted with d moles of inert nitrogen per mole of HF.

The utilisation x is the fraction of the HF fed that is consumed, and u = x/(1 − x) is the ratio of consumed to unconsumed HF. The symbol r is P/p₀, with p₀ the standard pressure. Per mole of HF fed, the gas contains 1 − x moles of HF, x/4 of SiF₄ and x/2 of H₂O. Each partial pressure is the mole fraction times P. The reaction quotient Q = (p(SiF₄)/p₀)(p(H₂O)/p₀)²/(p(HF)/p₀)⁴ equals the equilibrium constant at equilibrium.
-/

open Real

namespace EquilibriumUtilisationOfHfReactingWith

/-- For a pure HF feed, the amounts of HF, SiF₄ and H₂O add up to (4 − x)/4 moles per mole of HF fed. -/
theorem total_gas_amount_per_mole_hf_fed (x : ℝ) (hx : 0 < x) :
    1 - x + x / 4 + x / 2 = (4 - x) / 4 := by
  ring

/-- For a pure HF feed, the mole fractions 4(1 − x)/(4 − x) of HF, x/(4 − x) of SiF₄ and 2x/(4 − x) of H₂O sum to one. -/
theorem mole_fractions_sum_to_one (x : ℝ) (hx : 0 < x) (hne : 4 - x ≠ 0) :
    4 * (1 - x) / (4 - x) + x / (4 - x) + 2 * x / (4 - x) = 1 := by
  field_simp
  ring

/-- For a pure HF feed, the reaction quotient formed from the three partial pressures equals x³(4 − x)/(64(1 − x)⁴r). -/
theorem reaction_quotient_for_pure_hf_feed (x r : ℝ) (hx : 0 < x) (hr : 0 < r) (hne : (r * (1 - x) / (1 - x / 4)) ^ 4 ≠ 0)
    (hne1 : 1 - x / 4 ≠ 0) (hne2 : 64 * (1 - x) ^ 4 * r ≠ 0) :
    r * (x / 4) / (1 - x / 4) * (r * (x / 2) / (1 - x / 4)) ^ 2 / (r * (1 - x) / (1 - x / 4)) ^ 4 = x ^ 3 * (4 - x) / (64 * (1 - x) ^ 4 * r) := by
  field_simp
  ring

/-- The terms 3/x, −1/(4 − x) and 4/(1 − x), which make up ∂ln Q/∂x for a pure HF feed, add up to 12/(x(1 − x)(4 − x)). -/
theorem log_quotient_slope_terms_combined (x : ℝ) (hx : 0 < x) (hne : 4 - x ≠ 0) (hne1 : 1 - x ≠ 0)
    (hne2 : x * (1 - x) * (4 - x) ≠ 0) :
    3 / x - 1 / (4 - x) + 4 / (1 - x) = 12 / (x * (1 - x) * (4 - x)) := by
  field_simp
  ring

/-- With x = u/(1 + u), the expression x³(4 − x)/(1 − x)⁴, which is 64rQ for a pure HF feed, equals 3u⁴ + 4u³. -/
theorem scaled_quotient_as_quartic_in_consumed_ratio (u : ℝ) (hu : 0 < u) (hne : (1 - u / (1 + u)) ^ 4 ≠ 0) :
    (u / (1 + u)) ^ 3 * (4 - u / (1 + u)) / (1 - u / (1 + u)) ^ 4 = 3 * u ^ 4 + 4 * u ^ 3 := by
  field_simp
  ring

/-- With d moles of inert gas per mole of HF fed, so that the total amount of gas is 1 − x/4 + d per mole of HF fed, the reaction quotient equals x³(4 − x + 4d)/(64(1 − x)⁴r). -/
theorem reaction_quotient_with_inert_gas (x d r : ℝ) (hx : 0 < x) (hd : 0 < d) (hr : 0 < r)
    (hne : (r * (1 - x) / (1 - x / 4 + d)) ^ 4 ≠ 0) (hne1 : 1 - x / 4 + d ≠ 0)
    (hne2 : 64 * (1 - x) ^ 4 * r ≠ 0) :
    r * (x / 4) / (1 - x / 4 + d) * (r * (x / 2) / (1 - x / 4 + d)) ^ 2 / (r * (1 - x) / (1 - x / 4 + d)) ^ 4 = x ^ 3 * (4 - x + 4 * d) / (64 * (1 - x) ^ 4 * r) := by
  field_simp
  ring

/-- The factor (4 − x + 4d)/(4 − x), the ratio of the diluted to the undiluted reaction quotient at the same utilisation and total pressure, equals 1 + 4d/(4 − x). -/
theorem dilution_factor_of_reaction_quotient (x d : ℝ) (hx : 0 < x) (hd : 0 < d) (hne : 4 - x ≠ 0) :
    (4 - x + 4 * d) / (4 - x) = 1 + 4 * d / (4 - x) := by
  field_simp

end EquilibriumUtilisationOfHfReactingWith
